import Mathlib

/-!
# Site occupation and net rate in GaAs growth from As₄ and GaCl

GaAs grows by ¼As₄ + GaCl + ½H₂ ⇌ GaAs + HCl on independent, equivalent sites. A site is vacant, holds As, or holds As with GaCl bound to it. At adsorption equilibrium these states have the statistical weights 1, a and a·g, whose sum 1 + a + a·g is the one-site grand partition function.

For finite adsorption rates, a site runs through the cycle As adsorption, GaCl binding, chlorine removal. The forward rates are a·L, g·r·L and u3, the reverse rates L, r·L and a·g·u3/Sx. Thus L is the As desorption rate, r the ratio of the GaCl to the As desorption rate, and Sx the saturation ratio, equal to 1 at overall equilibrium. Jl is the steady-state net flux per site, and es = u3/(1 + a + a·g) · [(1 + a + a·g/Sx)/(r·L) + (g + (1 + g)·a·g/Sx)/L].
-/

open Real

namespace SiteOccupationAndNetRateIn

/-- g times the derivative of the logarithm of the one-site grand partition function with respect to g equals a·g/(1 + a + a·g), the equilibrium fraction of sites holding As with GaCl bound to it. -/
theorem gacl_site_fraction_from_log_partition_function (a g : ℝ) (ha : 0 < a) (hg : 0 < g) :
    g * deriv (fun g ↦ log (1 + a + a * g)) g = a * g / (1 + a + a * g) := by
  have hder : HasDerivAt (fun g ↦ log (1 + a + a * g)) _ g :=
    (((hasDerivAt_id' _).const_mul a).const_add (1 + a)).log (by positivity)
  rw [hder.deriv]
  ring

/-- Take a times the derivative of the logarithm of the one-site grand partition function with respect to a, and subtract g times its derivative with respect to g. The result is a/(1 + a + a·g), the equilibrium fraction of sites holding As without GaCl. -/
theorem bare_as_site_fraction_from_log_partition_function (a g : ℝ) (ha : 0 < a) (hg : 0 < g) :
    a * deriv (fun a ↦ log (1 + a + a * g)) a - g * deriv (fun g ↦ log (1 + a + a * g)) g = a / (1 + a + a * g) := by
  have hder1 : HasDerivAt (fun a ↦ log (1 + a + a * g)) _ a :=
    (((hasDerivAt_id' _).const_add 1).fun_add ((hasDerivAt_id' _).mul_const g)).log (by positivity)
  have hder2 : HasDerivAt (fun g ↦ log (1 + a + a * g)) _ g :=
    (((hasDerivAt_id' _).const_mul a).const_add (1 + a)).log (by positivity)
  rw [hder1.deriv, hder2.deriv]
  ring

/-- The steady-state net flux Jl multiplied by 1 + es equals u3·a·g/(1 + a + a·g)·(1 − 1/Sx), the net growth rate for adsorption at equilibrium. -/
theorem cycle_flux_times_correction_eq_equilibrated_adsorption_rate (a g u3 L r Sx Jl es : ℝ) (ha : 0 < a) (hg : 0 < g) (hu3 : 0 < u3) (hL : 0 < L)
    (hr : 0 < r) (hSx : 0 < Sx)
    (eJl : Jl = (a * L * g * r * L * u3 - L * r * L * a * g * u3 / Sx) / (L * r * L + L * u3 + g * r * L * u3 + a * L * r * L + a * L * u3 + r * L * a * g * u3 / Sx + a * L * g * r * L + g * r * L * a * g * u3 / Sx + L * a * g * u3 / Sx))
    (ees : es = u3 / (1 + a + a * g) * ((1 + a + a * g / Sx) / (r * L) + (g + (1 + g) * a * g / Sx) / L)) :
    Jl * (1 + es) = u3 * a * g / (1 + a + a * g) * (1 - 1 / Sx) := by
  subst ees eJl
  field_simp
  ring

end SiteOccupationAndNetRateIn
